import Mathlib

/-!
# Variance of the carrier number in an avalanche layer

Electrons enter an avalanche layer at depth x = 0 and drift to its far end, while holes drift back. Per unit length, an electron ionises with probability α and a hole with probability kα, independently of the carrier's history. A pair created at depth x leads to a random total number of pairs, itself included, with mean mux and variance Vx. M is the mean at x = 0, which is the mean gain for an entering electron, and b = 1 + k(M − 1) is the mean at the far end. For uniform α, the mean falls exponentially with x at the rate d = (1 − k)α. The variance has the form mean² + C·mean with a constant C. C0 = (M − 1)b − M is the value of C for which the variance at x = 0 is Mb(M − 1).
-/

open Real

namespace VarianceOfTheCarrierNumberIn

/-- For a mean pair number that falls exponentially with depth, the variance mux² + C·mux has the depth derivative −d·(Vx + mux²). -/
theorem deriv_variance_of_exponential_mean (M x d C mux Vx : ℝ) (hM : 0 < M) (hx : 0 < x) (hd : 0 < d) (hC : 0 < C)
    (emux : mux = M * exp ((-d) * x)) (eVx : Vx = mux ^ 2 + C * mux) :
    deriv (fun x ↦ (M * exp ((-d) * x)) ^ 2 + C * (M * exp ((-d) * x))) x = (-d) * (Vx + mux ^ 2) := by
  subst eVx emux
  have hder : HasDerivAt (fun x ↦ (M * exp ((-d) * x)) ^ 2 + C * (M * exp ((-d) * x))) _ x :=
    ((((hasDerivAt_id' _).const_mul (-d)).exp.const_mul M).fun_pow 2).fun_add ((((hasDerivAt_id' _).const_mul (-d)).exp.const_mul M).const_mul C)
  rw [hder.deriv]
  ring

/-- With the constant C0, the variance at the far end, b² + C0·b, equals k times the variance at the entrance, M·b·(M − 1). -/
theorem variance_at_far_end_eq_k_mul_variance_at_entrance (M k b C0 : ℝ) (hM : 0 < M) (hk : 0 < k) (eb : b = 1 + k * (M - 1))
    (eC0 : C0 = (M - 1) * b - M) :
    b ^ 2 + C0 * b = k * M * b * (M - 1) := by
  subst eC0 eb
  ring

end VarianceOfTheCarrierNumberIn
